import Mathlib

/-!
# Atom-probe reconstruction: impact position and depth under a linear voltage ramp

Atoms are field-evaporated from a needle whose apex is a spherical cap of radius Rs. Each ion follows the straight line from a projection point through its original position. This point lies on the axis, xs·Rs behind the apex, where xs is the image compression factor; Ls is its distance to the detector plane. th is an atom's polar angle from the axis, measured at the sphere's centre.

With constant evaporation field and parameters, in the small-angle, flat-area approximation, the depth gained per detected atom at voltage V is Cs/V², with Cs constant. Within one period of a multilayer, the voltage starts at Vs and rises by dV, linearly in the atom count (treated as continuous), while Ns atoms are detected. After ns detected atoms of that period it is Vs + dV·ns/Ns.
-/

open Real

namespace AtomProbeReconstructionImpactPositionAnd

/-- The radial impact position given by similar triangles, Ls times the atom's distance Rs·sin th from the axis divided by its nonzero axial distance xs·Rs − Rs·(1 − cos th) from the projection point, equals Ls·sin th/(xs − 1 + cos th). The tip radius cancels. -/
theorem impact_radius_independent_of_tip_radius (th Rs Ls xs : ℝ) (hth : 0 < th) (hRs : 0 < Rs) (hLs : 0 < Ls) (hxs : 0 < xs)
    (hne : xs * Rs - Rs * (1 - cos th) ≠ 0) (hne1 : xs - 1 + cos th ≠ 0) :
    Ls * Rs * sin th / (xs * Rs - Rs * (1 - cos th)) = Ls * sin th / (xs - 1 + cos th) := by
  grind

/-- With V = Vs + dV·ns/Ns the voltage after ns detected atoms, the expression (Cs·Ns/dV)·(1/Vs − 1/V) for the depth gained since the start of the period equals Cs·ns/(Vs·V). -/
theorem depth_gain_in_terms_of_voltage_product (Vs dV Ns ns Cs : ℝ) (hVs : 0 < Vs) (hdV : 0 < dV) (hNs : 0 < Ns) (hns : 0 < ns)
    (hCs : 0 < Cs) :
    Cs * Ns / dV * (1 / Vs - 1 / (Vs + dV * ns / Ns)) = Cs * ns / (Vs * (Vs + dV * ns / Ns)) := by
  field_simp
  ring

end AtomProbeReconstructionImpactPositionAnd
